import Mathlib

/-!
# Wave packet phases: classical, revival and super-revival times

A wave packet in a closed system populates discrete levels Eₙ around n₀, and k = n − n₀. With Eₙ expanded to third order in k, the phase of level n relative to level n₀ is 2π(ak + bk² + ck³), with a, b, c proportional to time.

In the first theorem, tq is the time, hb is ħ, and e1, e2, e3 are the derivatives E′, E″, E‴ of the energy with respect to n at n₀.

In the second, e1, e2, e3 are instead the offsets of a, b, c from m − j/2 − i/6, j/2 and i/6, where m, j, i label a recurrence (i is not the imaginary unit).

Physically k, m, j, i are integers; the theorems take all variables to be positive reals.
-/

open Real

namespace WavePacketPhasesClassicalRevivalAnd

/-- The phase (E′k + E″k²/2 + E‴k³/6)·tq/ħ equals 2π(k·tq/T_cl + k²·tq/T_rev + k³·tq/T_sr). Here T_cl = 2πħ/E′, T_rev = 4πħ/E″ and T_sr = 12πħ/E‴ are the classical, revival and super-revival times. -/
theorem cubic_phase_in_terms_of_classical_revival_and_super_revival_times (k e1 e2 e3 tq hb : ℝ) (hk : 0 < k) (he1 : 0 < e1) (he2 : 0 < e2) (he3 : 0 < e3)
    (htq : 0 < tq) (hhb : 0 < hb) :
    (e1 * k + e2 * k ^ 2 / 2 + e3 * k ^ 3 / 6) * tq / hb = 2 * π * (k * tq / (2 * π * hb / e1) + k ^ 2 * tq / (4 * π * hb / e2) + k ^ 3 * tq / (12 * π * hb / e3)) := by
  field_simp
  ring

/-- For a = m − j/2 − i/6 + e1, b = j/2 + e2 and c = i/6 + e3, the phase in turns, ak + bk² + ck³, equals mk + j(k² − k)/2 + i(k³ − k)/6 plus the offset terms e1·k + e2·k² + e3·k³. -/
theorem phase_splits_into_recurrence_terms_and_offsets (k i j m e1 e2 e3 : ℝ) (hk : 0 < k) (hi : 0 < i) (hj : 0 < j) (hm : 0 < m) (he1 : 0 < e1)
    (he2 : 0 < e2) (he3 : 0 < e3) :
    (m - j / 2 - i / 6 + e1) * k + (j / 2 + e2) * k ^ 2 + (i / 6 + e3) * k ^ 3 = m * k + j * (k ^ 2 - k) / 2 + i * (k ^ 3 - k) / 6 + e1 * k + e2 * k ^ 2 + e3 * k ^ 3 := by
  ring

end WavePacketPhasesClassicalRevivalAnd
